import Mathlib

/-!
# Cooperative chain association of a solute in an inert solvent

A solute in an inert solvent bonds into open chains, treated as ideal dilute species in equilibrium. Two monomers join with association constant s·a, each later monomer with constant a; s is the cooperativity factor. Clusters of n ≥ 2 molecules then have number density ρₙ = s·aⁿ⁻¹·ρ₁ⁿ, where ρ₁ is the monomer density.

In the free-energy theorem, r is ρₙ, v a fixed reference volume, and g one n-cluster's standard free energy divided by the thermal energy kT. In the chain-joining theorem, r is ρ₁. Elsewhere x = a·ρ₁, physically between 0 and 1.

Summed over chains (n ≥ 2), Σxⁿ = x²/(1−x), and Σn·xⁿ is x times its x-derivative; the ratio Σn·xⁿ/Σxⁿ is the number-average chain length. The total density ρ of solute molecules gives the reduced total density y = a·ρ = (1−s)x + s·x/(1−x)².
-/

open Real

namespace CooperativeChainAssociationOfASolute

/-- The contribution of one cluster size to the free energy per volume, in units of kT, is r(ln(rv) − 1) + rg. Its derivative with respect to the cluster density r is ln(rv) + g. -/
theorem cluster_free_energy_derivative (v r g : ℝ) (hv : 0 < v) (hr : 0 < r) :
    deriv (fun r ↦ r * (log (r * v) - 1) + r * g) r = log (r * v) + g := by
  have hder : HasDerivAt (fun r ↦ r * (log (r * v) - 1) + r * g) _ r :=
    ((hasDerivAt_id' _).fun_mul ((((hasDerivAt_id' _).mul_const v).log (by positivity)).sub_const 1)).fun_add ((hasDerivAt_id' _).mul_const g)
  rw [hder.deriv]
  field_simp
  ring

/-- With ρₙ = s·aⁿ⁻¹·rⁿ, the ratio ρ₇/(ρ₃ρ₄) for joining a chain of three molecules and a chain of four equals a/s. -/
theorem trimer_tetramer_joining_constant (s a r : ℝ) (hs : 0 < s) (ha : 0 < a) (hr : 0 < r) :
    s * a ^ 6 * r ^ 7 / (s * a ^ 2 * r ^ 3 * (s * a ^ 3 * r ^ 4)) = a / s := by
  field_simp

/-- For x > 0 and x ≠ 1, x times the x-derivative of x²/(1 − x) equals x²(2 − x)/(1 − x)². For x < 1 this is the expression for the length-weighted sum over chains. -/
theorem length_weighted_chain_sum_closed_form (x : ℝ) (hx : 0 < x) (hne : 1 - x ≠ 0) (hne1 : (1 - x) ^ 2 ≠ 0) :
    x * deriv (fun x ↦ x ^ 2 / (1 - x)) x = x ^ 2 * (2 - x) / (1 - x) ^ 2 := by
  have hder : HasDerivAt (fun x ↦ x ^ 2 / (1 - x)) _ x :=
    ((hasDerivAt_id' _).fun_pow 2).fun_div ((hasDerivAt_id' _).const_sub 1) hne
  rw [hder.deriv]
  ring

/-- The number-average length of the chains with n ≥ 2, written as x times the x-derivative of x²/(1 − x) divided by x²/(1 − x), equals 1 + 1/(1 − x). -/
theorem mean_chain_length_closed_form (x : ℝ) (hx : 0 < x) (hne : x ^ 2 / (1 - x) ≠ 0) (hne1 : 1 - x ≠ 0) :
    x * deriv (fun x ↦ x ^ 2 / (1 - x)) x / (x ^ 2 / (1 - x)) = 1 + 1 / (1 - x) := by
  have hder : HasDerivAt (fun x ↦ x ^ 2 / (1 - x)) _ x :=
    ((hasDerivAt_id' _).fun_pow 2).fun_div ((hasDerivAt_id' _).const_sub 1) hne1
  rw [hder.deriv]
  field_simp
  ring

/-- The derivative of the reduced total density y with respect to the reduced monomer density x is 1 − s + s(1 + x)/(1 − x)³. -/
theorem total_density_derivative_in_monomer_density (x s : ℝ) (hx : 0 < x) (hs : 0 < s) (hne : (1 - x) ^ 2 ≠ 0) (hne1 : (1 - x) ^ 3 ≠ 0) :
    deriv (fun x ↦ (1 - s) * x + s * x / (1 - x) ^ 2) x = 1 - s + s * (1 + x) / (1 - x) ^ 3 := by
  have hder : HasDerivAt (fun x ↦ (1 - s) * x + s * x / (1 - x) ^ 2) _ x :=
    ((hasDerivAt_id' _).const_mul (1 - s)).fun_add (((hasDerivAt_id' _).const_mul s).fun_div (((hasDerivAt_id' _).const_sub 1).fun_pow 2) hne)
  rw [hder.deriv]
  grind

/-- The reduced density y − x of molecules bound in chains satisfies (y − x)(1 − x)² = s·x²(2 − x). -/
theorem density_of_molecules_in_chains_identity (x s : ℝ) (hx : 0 < x) (hs : 0 < s) (hne : (1 - x) ^ 2 ≠ 0) :
    ((1 - s) * x + s * x / (1 - x) ^ 2 - x) * (1 - x) ^ 2 = s * x ^ 2 * (2 - x) := by
  grind

end CooperativeChainAssociationOfASolute
